import Mathlib

/-!
# Mass gain of a sphere coated with two equally thick layers

A solid sphere, the core, is coated with two successive layers of equal thickness. The core keeps its mass and radius, each layer covers the whole surface, and both layers have the same uniform density. The symbol x is the thickness of one layer divided by the core radius.

Each mass gain is the mass of a layer divided by the core mass and by the ratio of film density to core density. In this measure the first layer adds (1 + x)³ − 1 = 3x + 3x² + x³, and the second adds 3x + 9x² + 7x³. The ratio of the second gain to the first is (3 + 9x + 7x²)/(3 + 3x + x²). The linear estimate of the first gain is 3x, in the same measure: it takes the layer's volume as its thickness times the surface area of the bare core.
-/

open Real

namespace MassGainOfASphereCoated

/-- The mass gain from the second layer exceeds that from the first by 6x²(1 + x), in units of the core mass times the ratio of film density to core density. -/
theorem second_gain_sub_first_gain (x : ℝ) (hx : 0 < x) :
    3 * x + 9 * x ^ 2 + 7 * x ^ 3 - (3 * x + 3 * x ^ 2 + x ^ 3) = 6 * x ^ 2 * (1 + x) := by
  ring

/-- The relative excess of the first layer's mass gain over its linear estimate 3x is x + x²/3. -/
theorem relative_excess_over_linear_estimate (x : ℝ) (hx : 0 < x) :
    ((1 + x) ^ 3 - 1) / (3 * x) - 1 = x + x ^ 2 / 3 := by
  field_simp
  ring

/-- Seven minus the ratio of the second mass gain to the first equals (18 + 12x)/(3 + 3x + x²). -/
theorem seven_sub_gain_ratio (x : ℝ) (hx : 0 < x) :
    7 - (3 + 9 * x + 7 * x ^ 2) / (3 + 3 * x + x ^ 2) = (18 + 12 * x) / (3 + 3 * x + x ^ 2) := by
  field_simp
  ring

end MassGainOfASphereCoated
